import Mathlib

/-!
# Photon emission probabilities of a pulsed transmon source

A transmon, modelled as a two-level emitter initially in its ground state, is driven by a resonant square pulse of length T and Rabi frequency Ω (rotating-wave approximation). It decays radiatively at population rate Γ, at zero temperature, without pure dephasing. A = ΩT is the pulse area, and x = ΓT.

The emission probabilities to first order in x are taken as given: P1f = Sf + x(cos A − sin(A)/A)/8 for one photon and P2f = x·ff for two. Here Sf = sin²(A/2) is the excitation probability without decay, and ff = (2 + cos A − 3sin(A)/A)/8. Nf is the first-order mean emitted photon number, and hf is its coefficient of x.

Also given is the excited population at time uT during the pulse, from the Bloch equations: ρ(u) = A²/(2A²+x²)·[1 − exp(−3xu/4)(cos(λu) + (3x/(4λ))sin(λu))], with λ = √(A²−x²/16).
-/

open Real

namespace PhotonEmissionProbabilitiesOfAPulsed

/-- With the first-order emission probabilities, the mean emitted photon number P1f + 2·P2f equals Nf = Sf + x·hf, where hf = (4 + 3 cos A − 7 sin(A)/A)/8. -/
theorem mean_photon_number_first_order (A x Sf hf Nf P1f ff P2f : ℝ) (hA : 0 < A) (hx : 0 < x) (eSf : Sf = (sin (A / 2)) ^ 2)
    (ehf : hf = (4 + 3 * cos A - 7 * sin A / A) / 8) (eNf : Nf = Sf + x * hf)
    (eP1f : P1f = Sf + x * (cos A - sin A / A) / 8)
    (eff : ff = (2 + cos A - 3 * sin A / A) / 8) (eP2f : P2f = x * ff) :
    P1f + 2 * P2f = Nf := by
  subst eP2f eff eP1f eNf ehf eSf
  ring

/-- For a pulse of area π, the first-order expression for the one-photon probability equals 1 − x/8. -/
theorem one_photon_probability_pi_pulse (x : ℝ) (hx : 0 < x) :
    (sin (π / 2)) ^ 2 + x * (cos π - sin π / π) / 8 = 1 - x / 8 := by
  simp
  ring

/-- For a pulse of area π, the first-order expression for the two-photon probability equals x/8. -/
theorem two_photon_probability_pi_pulse (x : ℝ) (hx : 0 < x) :
    x * ((2 + cos π - 3 * sin π / π) / 8) = x / 8 := by
  simp
  ring

/-- For a pulse of area 2π, the first-order expression for the one-photon probability equals x/8. -/
theorem one_photon_probability_two_pi_pulse (x : ℝ) (hx : 0 < x) :
    (sin (2 * π / 2)) ^ 2 + x * (cos (2 * π) - sin (2 * π) / (2 * π)) / 8 = x / 8 := by
  norm_num

/-- For a pulse of area 2π, the first-order expression for the two-photon probability equals 3x/8. -/
theorem two_photon_probability_two_pi_pulse (x : ℝ) (hx : 0 < x) :
    x * ((2 + cos (2 * π) - 3 * sin (2 * π) / (2 * π)) / 8) = 3 * x / 8 := by
  simp
  ring

/-- For real, nonzero λ, the expression for the excited population ρ(u) vanishes at the start of the pulse, stated as 1 + ρ(0) = 1. -/
theorem excited_population_vanishes_at_pulse_start (A x : ℝ) (hA : 0 < A) (hx : 0 < x) (hne : 4 * √(A ^ 2 - x ^ 2 / 16) ≠ 0) :
    1 + A ^ 2 / (2 * A ^ 2 + x ^ 2) * (1 - exp ((-3) * x * 0 / 4) * (cos (√(A ^ 2 - x ^ 2 / 16) * 0) + 3 * x / (4 * √(A ^ 2 - x ^ 2 / 16)) * sin (√(A ^ 2 - x ^ 2 / 16) * 0))) = 1 := by
  norm_num

end PhotonEmissionProbabilitiesOfAPulsed
